import Mathlib

/-!
# Second-order Coriolis shift of centrifugal-sudden levels at a collinear saddle

An atom and a diatom form a collinear saddle with a stiff, two-dimensional harmonic bend. The distance R from the atom to the diatom's centre of mass and the bond length r are fixed; the corresponding reduced masses are μ and m. The centrifugal-sudden rotational energy is B_R[J(J+1)−2K²], where K projects the total angular momentum J along R. The omitted Coriolis coupling changes K and the number of bend quanta by one each. It is treated in second order, with gaps approximated by the bend spacing ε.

Bs is B_R=ħ²/(2μR²); bs is b=B_R+B_r, with B_r=ħ²/(2mr²); es is ε; Xs is J(J+1); na and nb are the circular bend occupation numbers n₊ and n₋; Ks is K. Ia=μR² and Ib=mr² are moments of inertia, so 1/Ia and 1/Ib are B_R and B_r in units of ħ²/2.
-/

open Real

namespace SecondOrderCoriolisShiftOfCentrifugal

/-- For K = n₊ − n₋ and positive B_R, b, ε and J(J+1), the second-order Coriolis sum B_R²·(ε/2b)·[λ₊²(n₋ − n₊ − 1) + λ₋²(n₊ − n₋ − 1)]/ε, with λ±² = J(J+1) − K(K±1), equals −(B_R²/b)[J(J+1) − 2K²]. The bend spacing ε cancels. -/
theorem coriolis_shift_independent_of_bend_spacing (bs Bs es Xs na nb Ks : ℝ) (hbs : 0 < bs) (hBs : 0 < Bs) (hes : 0 < es) (hXs : 0 < Xs)
    (eKs : Ks = na - nb) :
    Bs ^ 2 * es / (2 * bs) * ((Xs - Ks * (Ks + 1)) * (nb - na - 1) + (Xs - Ks * (Ks - 1)) * (na - nb - 1)) / es = (-Bs ^ 2) / bs * (Xs - 2 * Ks ^ 2) := by
  subst eKs
  field_simp
  ring

/-- In units of ħ²/2, the Coriolis-corrected rotational constant B_R − B_R²/(B_R + B_r) equals 1/(μR² + mr²), the reciprocal of the total moment of inertia of the three collinear atoms. -/
theorem corrected_rotational_constant_from_total_moment_of_inertia (Ia Ib : ℝ) (hIa : 0 < Ia) (hIb : 0 < Ib) :
    1 / Ia - (1 / Ia) ^ 2 / (1 / Ia + 1 / Ib) = 1 / (Ia + Ib) := by
  field_simp
  ring

end SecondOrderCoriolisShiftOfCentrifugal
